import Mathlib

/-!
# Effective-index contrast of a silicon rib waveguide

A silicon rib waveguide clad in oxide is treated by the effective-index method. Hs is the total height under the rib, and rr is the ratio of side-slab height to total height, so rr·Hs is the side-slab height. ns is the refractive index of the lossless core, and ks is the vacuum wavenumber, so 2π/ks is the vacuum wavelength λ. With hard walls (no field in the oxide), the fundamental mode of a slab of thickness d has the squared effective index ns² − (π/(ks·d))². To first order, penetration into the oxide makes each slab act as a hard-walled slab thicker by a length x, the same for both heights. The difference of the squared effective indexes of rib and side slab is then proportional to 1/(rr·Hs + x)² − 1/(Hs + x)².
-/

open Real

namespace EffectiveIndexContrastOfASilicon

/-- For hard walls, the squared effective index under the rib minus that of the side slab equals (λ²/4)·(1/(rr·Hs)² − 1/Hs²), with λ = 2π/ks. The core index ns cancels. -/
theorem hard_wall_squared_index_contrast (Hs ks ns rr : ℝ) (hHs : 0 < Hs) (hks : 0 < ks) (hns : 0 < ns) (hrr : 0 < rr) :
    ns ^ 2 - (π / (ks * Hs)) ^ 2 - (ns ^ 2 - (π / (ks * rr * Hs)) ^ 2) = (2 * π / ks) ^ 2 / 4 * (1 / (rr * Hs) ^ 2 - 1 / Hs ^ 2) := by
  ring

/-- The derivative of the contrast factor 1/(rr·Hs + x)² − 1/(Hs + x)² with respect to the added thickness x is −2·(1/(rr·Hs + x)³ − 1/(Hs + x)³). -/
theorem deriv_contrast_factor_wrt_added_thickness (x Hs rr : ℝ) (hx : 0 < x) (hHs : 0 < Hs) (hrr : 0 < rr) :
    deriv (fun x ↦ 1 / (rr * Hs + x) ^ 2 - 1 / (Hs + x) ^ 2) x = (-2) * (1 / (rr * Hs + x) ^ 3 - 1 / (Hs + x) ^ 3) := by
  have hder : HasDerivAt (fun x ↦ 1 / (rr * Hs + x) ^ 2 - 1 / (Hs + x) ^ 2) _ x :=
    ((hasDerivAt_const _ 1).fun_div (((hasDerivAt_id' _).const_add (rr * Hs)).fun_pow 2) (by positivity)).fun_sub ((hasDerivAt_const _ 1).fun_div (((hasDerivAt_id' _).const_add Hs).fun_pow 2) (by positivity))
  rw [hder.deriv]
  field_simp
  ring

end EffectiveIndexContrastOfASilicon
